import Mathlib

/-!
# Voltage drop along a power rail fed by equally spaced vias

A periodic power rail has resistance b per length and delivers a steady, uniform load current a per length. Identical vias of resistance g, at spacing s, connect it to one ideal supply potential. The drop below that potential, counted positive, has the parabolic profile

u(x) = a·s·g + a·b·x·(s − x)/2

between two vias, where x is the distance from the left via and 0 ≤ x ≤ s. The term a·s·g is the drop in a via, which carries the current a·s.

In a discrete model, the rail between two vias is divided into equal links of length d and resistance b·d, and each node draws the load current a·d. P denotes the drop u(x). The quantities a, b, g, s and d are positive. The theorems take the profile as given and check algebraic identities for it.
-/

open Real

namespace VoltageDropAlongAPowerRail

/-- Midway between two vias, at x = s/2, the parabolic profile equals the via drop a·s·g plus the rail drop a·b·s²/8. -/
theorem drop_at_midpoint (a b g s : ℝ) (ha : 0 < a) (hb : 0 < b) (hg : 0 < g) (hs : 0 < s) :
    a * s * g + a * b * (s / 2) * (s - s / 2) / 2 = a * s * g + a * b * s ^ 2 / 8 := by
  ring

/-- The parabolic profile satisfies the current balance at a node without a via for any link length d: the net current arriving through the two links, (2u(x) − u(x − d) − u(x + d))/(b·d), equals the node's load a·d. -/
theorem parabola_satisfies_node_current_balance (a b g s x d P : ℝ) (ha : 0 < a) (hb : 0 < b) (hg : 0 < g) (hs : 0 < s) (hx : 0 < x)
    (hd : 0 < d) (eP : P = a * s * g + a * b * x * (s - x) / 2) :
    (2 * P - (a * s * g + a * b * (x - d) * (s - (x - d)) / 2) - (a * s * g + a * b * (x + d) * (s - (x + d)) / 2)) / (b * d) = a * d := by
  subst eP
  field_simp
  ring

/-- With the parabolic profile, the load a·d at a via node and the currents into its two links, each (u(d) − u(0))/(b·d), add up to the via current a·s. -/
theorem via_node_load_plus_link_currents_eq_via_current (a b g s d : ℝ) (ha : 0 < a) (hb : 0 < b) (hg : 0 < g) (hs : 0 < s) (hd : 0 < d) :
    a * d + 2 * (a * s * g + a * b * d * (s - d) / 2 - (a * s * g + a * b * 0 * (s - 0) / 2)) / (b * d) = a * s := by
  field_simp
  ring

end VoltageDropAlongAPowerRail
